import Mathlib

/-!
# Form factor of freely jointed chains with five and eight sites

A chain molecule consists of N identical interaction sites joined in sequence by bonds of fixed length l. The bond directions are independent of each other and uniformly distributed over the unit sphere. At wavenumber k > 0, the phase factor of a single bond vector b has the average q = ⟨exp(i k·b)⟩ = sin(kl)/(kl), and the pair function of sites i and j is q^|i−j|. The site-averaged form factor ω is the sum of the pair function over all ordered pairs of sites, self terms included, divided by N. Below, this sum is written out site by site for N = 8 and N = 5, with sites at equal distance from the two chain ends taken together. The variable q is a positive real number different from 1.
-/

open Real

namespace FormFactorOfFreelyJointedChains

/-- For a freely jointed chain of eight sites, the pair sum for the form factor ω equals the closed form (1 − q² − 2q/8 + 2q⁹/8)/(1 − q)². -/
theorem form_factor_eight_sites_eq_closed_form (q : ℝ) (hq : 0 < q) (hne : (1 - q) ^ 2 ≠ 0) :
    2 * (1 + q + q ^ 2 + q ^ 3 + q ^ 4 + q ^ 5 + q ^ 6 + q ^ 7 + (1 + 2 * q + q ^ 2 + q ^ 3 + q ^ 4 + q ^ 5 + q ^ 6) + (1 + 2 * q + 2 * q ^ 2 + q ^ 3 + q ^ 4 + q ^ 5) + (1 + 2 * q + 2 * q ^ 2 + 2 * q ^ 3 + q ^ 4)) / 8 = (1 - q ^ 2 - 2 * q / 8 + 2 * q ^ 9 / 8) / (1 - q) ^ 2 := by
  grind

/-- For a freely jointed chain of five sites, the pair sum for the form factor ω equals (1 + q)/(1 − q) minus the term 2q(1 − q⁵)/(5(1 − q)²). -/
theorem form_factor_five_sites_eq_split_form (q : ℝ) (hq : 0 < q) (hne : 1 - q ≠ 0) (hne1 : 5 * (1 - q) ^ 2 ≠ 0) :
    (2 * (1 + q + q ^ 2 + q ^ 3 + q ^ 4) + 2 * (1 + 2 * q + q ^ 2 + q ^ 3) + (1 + 2 * q + 2 * q ^ 2)) / 5 = (1 + q) / (1 - q) - 2 * q * (1 - q ^ 5) / (5 * (1 - q) ^ 2) := by
  field_simp
  ring

end FormFactorOfFreelyJointedChains
